import Mathlib

/-!
# An emitter resonantly coupled to a lossy cavity mode: amplitudes and second-order decay rate

A two-level emitter couples resonantly, in the rotating-wave approximation, with strength gg (g) to an initially empty cavity mode. Photons leak at rate 2λ into a zero-temperature Markovian reservoir; nothing else decays. Both ll and kk denote λ, half the photon loss rate; G0 and GG denote γ₀ = 2g²/λ; tt is the time t.

For an initially excited emitter, ca (c) is the amplitude of the upper level with no photon, and ba (b) is, up to a phase, that of the lower level with one photon. They obey dc/dt = −gb and db/dt = gc − λb, with characteristic roots (−λ ± d)/2. The theorems on amplitudes take dd (d) real and positive, meaning γ₀ < λ/2, and write λ = √(d² + 4g²).

r2 is γ₂, the emitter's population decay rate in the second-order time-convolutionless equation; there λ and γ₀ are arbitrary positive numbers.
-/

open Real

namespace AnEmitterResonantlyCoupledToA

/-- For positive g and d, with λ = √(d² + 4g²) and γ₀ = 2g²/λ, the identity λ² − 2γ₀λ = d² holds. -/
theorem discriminant_in_terms_of_gamma0 (gg dd ll G0 : ℝ) (hgg : 0 < gg) (hdd : 0 < dd) (ell : ll = √(dd ^ 2 + 4 * gg ^ 2))
    (eG0 : G0 = 2 * gg ^ 2 / ll) :
    ll ^ 2 - 2 * G0 * ll = dd ^ 2 := by
  subst eG0 ell
  field_simp
  rw [Real.sq_sqrt (by positivity)]
  ring

/-- For positive g and d and λ = √(d² + 4g²), the amplitudes b = (2g/d) exp(−λt/2) sinh(dt/2) and c = exp(−λt/2) [cosh(dt/2) + (λ/d) sinh(dt/2)] are such that the time derivative of b equals gc − λb at every t > 0. -/
theorem photon_amplitude_satisfies_equation_of_motion (tt gg dd ll ba ca : ℝ) (htt : 0 < tt) (hgg : 0 < gg) (hdd : 0 < dd)
    (ell : ll = √(dd ^ 2 + 4 * gg ^ 2))
    (eba : ba = 2 * gg / dd * exp ((-ll) * tt / 2) * sinh (dd * tt / 2))
    (eca : ca = exp ((-ll) * tt / 2) * (cosh (dd * tt / 2) + ll / dd * sinh (dd * tt / 2))) :
    deriv (fun tt ↦ 2 * gg / dd * exp ((-√(dd ^ 2 + 4 * gg ^ 2)) * tt / 2) * sinh (dd * tt / 2)) tt = gg * ca - ll * ba := by
  subst eca eba ell
  have hder : HasDerivAt (fun tt ↦ 2 * gg / dd * exp ((-√(dd ^ 2 + 4 * gg ^ 2)) * tt / 2) * sinh (dd * tt / 2)) _ tt :=
    ((((hasDerivAt_id' _).const_mul (-√(dd ^ 2 + 4 * gg ^ 2))).div_const 2).exp.const_mul (2 * gg / dd)).fun_mul (((hasDerivAt_id' _).const_mul dd).div_const 2).sinh
  rw [hder.deriv]
  field_simp
  ring

/-- The upper-level amplitude c = exp(−λt/2) [cosh(dt/2) + (λ/d) sinh(dt/2)], with λ = √(d² + 4g²), equals 1 at t = 0. -/
theorem emitter_amplitude_is_initially_one (gg dd : ℝ) (hgg : 0 < gg) (hdd : 0 < dd) :
    exp ((-√(dd ^ 2 + 4 * gg ^ 2)) * 0 / 2) * (cosh (dd * 0 / 2) + √(dd ^ 2 + 4 * gg ^ 2) / dd * sinh (dd * 0 / 2)) = 1 := by
  norm_num

/-- The second-order decay rate γ₂ = γ₀(1 − exp(−λt)) has time derivative γ₀λ − λγ₂ at every t > 0. -/
theorem second_order_rate_satisfies_linear_equation (tt kk GG r2 : ℝ) (htt : 0 < tt) (hkk : 0 < kk) (hGG : 0 < GG)
    (er2 : r2 = GG * (1 - exp ((-kk) * tt))) :
    deriv (fun tt ↦ GG * (1 - exp ((-kk) * tt))) tt = GG * kk - kk * r2 := by
  subst er2
  have hder : HasDerivAt (fun tt ↦ GG * (1 - exp ((-kk) * tt))) _ tt :=
    (((hasDerivAt_id' _).const_mul (-kk)).exp.const_sub 1).const_mul GG
  rw [hder.deriv]
  ring

end AnEmitterResonantlyCoupledToA
